# Coupling integral and kinetic part of a semilocal correlation energy that is C¹ down to r = 0

To split the correlation energy of a semilocal functional into kinetic and potential parts, I differentiate the energy per electron with respect to the density parameter r, at fixed reduced gradient s and spin polarisation ζ. No wavefunction enters; the step rests on how the functional scales with the coupling strength L of the electron repulsion. With e(r) the correlation energy per electron, I set

W(L) = d/dL (L² e(Lr))

and use two claims: W integrates to e(r) over L from 0 to 1, and the kinetic part e(r) − W(1) is minus the derivative of r e(r). Suppose that e is continuously differentiable on [0,∞). Can both claims be derived carefully, including what happens at L = 0, and checked by machine in Lean?

## Both claims follow from the product rule and the fundamental theorem

Yes. The scaling law enters through the definition of W, and the rest is calculus on the half-line.

### From the scaling law to the two identities

The parameter r is the radius of a sphere that holds one electron on average, so it is proportional to the density to the power −1/3. For L > 0, replacing a density n(x) by L⁻³ n(x/L) rescales all lengths by the factor L: r becomes Lr, while s and ζ keep their values at corresponding points. The exact correlation energy at coupling L, with the density held fixed, is L² times the full-coupling energy of this rescaled density. For a semilocal energy per electron, this gives the coupled energy

L² e(Lr).

Write e′ for the derivative of e, taken from the right at zero. The product and chain rules give, for r ≥ 0 and L ≥ 0,

W(L) = 2L e(Lr) + L² r e′(Lr).

Since e and e′ are continuous on [0,∞), so is W, and it can be integrated over any interval [0,Λ] with Λ ≥ 0. Its antiderivative is the coupled energy, which vanishes at L = 0 because e(0) is finite. Therefore

∫₀^Λ W(L) dL = Λ² e(Λr) − 0² · e(0) = Λ² e(Λr).

Setting Λ = 1 gives the first claim:

∫₀¹ W(L) dL = e(r).

For the second claim, take r > 0 and evaluate W at full coupling:

W(1) = 2e(r) + r e′(r).

Subtracting this from e(r) gives

e(r) − W(1) = −e(r) − r e′(r) = −d/dr (r e(r)).

The simplest case is a constant energy, e(r) = c. Then W(L) = 2Lc, the integral over [0,1] is c, and the kinetic part is c − 2c = −c. For negative c the kinetic part is positive and equal in size to the correlation energy. Any e that satisfies the smoothness assumption approaches this behaviour as r → 0, with c = e(0), because r e′(r) then tends to zero.

### Slope, sign and scaling of the integrand

Three more facts follow from the formula for W. First, W(0) = 0, and for L > 0

W(L)/L = 2e(Lr) + L r e′(Lr).

The right-hand side tends to 2e(0) as L → 0, so the integrand starts linearly with slope 2e(0).

Second, suppose that W does not increase on [0,1]. Then W(L) ≥ W(1) throughout that interval, and integration gives

e(r) = ∫₀¹ W(L) dL ≥ W(1).

The kinetic part is therefore nonnegative. Physically, W(L) stands for the correlation part of the expectation value of the full-strength repulsion, taken in the state at coupling L. The monotonicity condition says that this quantity does not rise as the coupling is strengthened at fixed density.

Third, write W(L; r) to show the dependence on r. The formula for W factors as

W(L; r) = L [2e(Lr) + Lr e′(Lr)] = L W(1; Lr).

Inserting this into the coupling integral gives, for r > 0,

e(r) = ∫₀¹ L W(1; Lr) dL.

The full-coupling integrand at all positive values of the density parameter thus determines e there. The value at the single point L = 0 does not affect the integral.

### The Lean file

```lean
import Mathlib

open Set Filter Topology

namespace AdiabaticConnectionSemilocal

noncomputable section

/-- The correlation energy per electron at coupling strength `L`, obtained from the full-coupling
energy `e` by scaling the density parameter to `L r` and multiplying by `L²`. -/
def coupledEnergy (e : ℝ → ℝ) (r L : ℝ) : ℝ := L ^ 2 * e (L * r)

/-- The adiabatic-connection integrand `W(L)`: the derivative of the coupled energy with
respect to the coupling strength, one-sided at `L = 0`. -/
def integrand (e : ℝ → ℝ) (r L : ℝ) : ℝ := derivWithin (coupledEnergy e r) (Ici 0) L

variable {e : ℝ → ℝ} {r L : ℝ}

/-- The coupled energy is differentiable in the coupling strength, with the derivative given
by the product and chain rules. -/
theorem coupledEnergy_hasDeriv (he : ContDiffOn ℝ 1 e (Ici 0)) (hr : 0 ≤ r) (hL : 0 ≤ L) :
    HasDerivWithinAt (coupledEnergy e r)
      (2 * L * e (L * r) + L ^ 2 * (derivWithin e (Ici 0) (L * r) * r)) (Ici 0) L := by
  have h1 : HasDerivWithinAt (fun l : ℝ => l * r) r (Ici 0) L :=
    (hasDerivAt_mul_const r).hasDerivWithinAt
  have h2 : HasDerivWithinAt e (derivWithin e (Ici 0) (L * r)) (Ici 0) (L * r) :=
    (he.differentiableOn (by simp) (L * r) (mem_Ici.mpr (mul_nonneg hL hr))).hasDerivWithinAt
  have h3 : HasDerivWithinAt (fun l : ℝ => e (l * r))
      (derivWithin e (Ici 0) (L * r) * r) (Ici 0) L :=
    h2.comp L h1 (fun l hl => mem_Ici.mpr (mul_nonneg (mem_Ici.mp hl) hr))
  have h4 : HasDerivWithinAt (fun l : ℝ => l ^ 2) (2 * L) (Ici 0) L := by
    simpa using (hasDerivAt_pow 2 L).hasDerivWithinAt
  exact h4.mul h3

/-- The integrand in terms of the energy and its slope:
`W(L) = 2 L e(L r) + L² r e'(L r)`. -/
theorem integrand_eq (he : ContDiffOn ℝ 1 e (Ici 0)) (hr : 0 ≤ r) (hL : 0 ≤ L) :
    integrand e r L =
      2 * L * e (L * r) + L ^ 2 * (derivWithin e (Ici 0) (L * r) * r) :=
  (coupledEnergy_hasDeriv he hr hL).derivWithin (uniqueDiffOn_Ici 0 L (mem_Ici.mpr hL))

/-- The expression `2 e(L r) + L r e'(L r)` is continuous in the coupling strength `L` on `[0, ∞)`,
zero coupling included. -/
theorem reduced_continuousOn (he : ContDiffOn ℝ 1 e (Ici 0)) (hr : 0 ≤ r) :
    ContinuousOn (fun L : ℝ => 2 * e (L * r) + L * (derivWithin e (Ici 0) (L * r) * r))
      (Ici 0) := by
  have hm : ContinuousOn (fun L : ℝ => L * r) (Ici 0) := by fun_prop
  have hmaps : MapsTo (fun L : ℝ => L * r) (Ici 0) (Ici 0) :=
    fun l hl => mem_Ici.mpr (mul_nonneg (mem_Ici.mp hl) hr)
  have c1 : ContinuousOn (fun L : ℝ => e (L * r)) (Ici 0) := he.continuousOn.comp hm hmaps
  have c2 : ContinuousOn (fun L : ℝ => derivWithin e (Ici 0) (L * r)) (Ici 0) :=
    (he.continuousOn_derivWithin (uniqueDiffOn_Ici 0) (by simp)).comp hm hmaps
  exact (continuousOn_const.mul c1).add (continuousOn_id.mul (c2.mul continuousOn_const))

/-- The adiabatic-connection integrand is a continuous function of the coupling strength. -/
theorem integrand_continuousOn (he : ContDiffOn ℝ 1 e (Ici 0)) (hr : 0 ≤ r) :
    ContinuousOn (integrand e r) (Ici 0) := by
  refine (continuousOn_id.mul (reduced_continuousOn he hr)).congr (fun L hL => ?_)
  rw [integrand_eq he hr (mem_Ici.mp hL)]
  simp only [Pi.mul_apply, id_eq]
  ring

/-- Integrating `W` from zero coupling up to any coupling strength `Λ` gives the energy at
that coupling, `Λ² e(Λ r)`. -/
theorem integral_to_coupling (he : ContDiffOn ℝ 1 e (Ici 0)) (hr : 0 ≤ r)
    {Λ : ℝ} (hΛ : 0 ≤ Λ) :
    ∫ L in (0 : ℝ)..Λ, integrand e r L = Λ ^ 2 * e (Λ * r) := by
  have hsub : Icc 0 Λ ⊆ Ici (0 : ℝ) := fun x hx => mem_Ici.mpr hx.1
  have hcont : ContinuousOn (coupledEnergy e r) (Icc 0 Λ) := fun x hx =>
    (coupledEnergy_hasDeriv he hr hx.1).continuousWithinAt.mono hsub
  have hderiv : ∀ x ∈ Ioo 0 Λ, HasDerivAt (coupledEnergy e r) (integrand e r x) x := by
    intro x hx
    rw [integrand_eq he hr hx.1.le]
    exact (coupledEnergy_hasDeriv he hr hx.1.le).hasDerivAt (Ici_mem_nhds hx.1)
  have hint : IntervalIntegrable (integrand e r) MeasureTheory.volume 0 Λ :=
    ((integrand_continuousOn he hr).mono hsub).intervalIntegrable_of_Icc hΛ
  -- the fundamental theorem of calculus; the energy vanishes at zero coupling
  rw [intervalIntegral.integral_eq_sub_of_hasDerivAt_of_le hΛ hcont hderiv hint]
  simp [coupledEnergy]

/-- The coupling integral of `W` over `[0, 1]` is the correlation energy `e(r)`, and the
kinetic part `e(r) - W(1)` is minus the derivative of `r e(r)`. -/
theorem adiabatic_connection (he : ContDiffOn ℝ 1 e (Ici 0)) (hr : 0 < r) :
    (∫ L in (0 : ℝ)..1, integrand e r L = e r) ∧
      HasDerivAt (fun x => x * e x) (-(e r - integrand e r 1)) r := by
  constructor
  · rw [integral_to_coupling he hr.le zero_le_one]
    simp
  · have hd : HasDerivAt e (derivWithin e (Ici 0) r) r :=
      (he.differentiableOn (by simp) r (mem_Ici.mpr hr.le)).hasDerivWithinAt.hasDerivAt
        (Ici_mem_nhds hr)
    refine ((hasDerivAt_id' r).fun_mul hd).congr_deriv ?_
    rw [integrand_eq he hr.le zero_le_one, one_mul r]
    ring

/-- At weak coupling the integrand starts linearly, with slope `2 e(0)` at `L = 0`. -/
theorem weak_coupling_slope (he : ContDiffOn ℝ 1 e (Ici 0)) (hr : 0 ≤ r) :
    HasDerivWithinAt (integrand e r) (2 * e 0) (Ici 0) 0 := by
  rw [hasDerivWithinAt_iff_tendsto_slope]
  have ht : Tendsto
      (fun L : ℝ => 2 * e (L * r) + L * (derivWithin e (Ici 0) (L * r) * r))
      (𝓝[Ici 0 \ {0}] 0) (𝓝 (2 * e 0)) := by
    have h := (reduced_continuousOn he hr 0 (mem_Ici.mpr le_rfl)).mono
      (Set.sdiff_subset (t := {(0 : ℝ)}))
    simpa [ContinuousWithinAt] using h
  -- away from zero coupling the difference quotient is the reduced integrand
  refine ht.congr' ?_
  filter_upwards [self_mem_nhdsWithin] with L hL
  have hL0 : L - 0 ≠ 0 := by
    rw [sub_zero]
    exact fun h => hL.2 (mem_singleton_iff.mpr h)
  rw [slope_def_field, integrand_eq he hr (mem_Ici.mp hL.1), integrand_eq he hr le_rfl,
    eq_div_iff hL0]
  ring

/-- If the integrand does not increase with coupling strength on `[0, 1]`, the kinetic part
`e(r) - W(1)` is nonnegative. -/
theorem kinetic_nonneg_of_antitone (he : ContDiffOn ℝ 1 e (Ici 0)) (hr : 0 < r)
    (hW : AntitoneOn (integrand e r) (Icc 0 1)) : 0 ≤ e r - integrand e r 1 := by
  have hint : IntervalIntegrable (integrand e r) MeasureTheory.volume 0 1 :=
    ((integrand_continuousOn he hr.le).mono
      (fun x hx => mem_Ici.mpr hx.1)).intervalIntegrable_of_Icc zero_le_one
  have h : ∫ _L in (0 : ℝ)..1, integrand e r 1 ≤ ∫ L in (0 : ℝ)..1, integrand e r L :=
    intervalIntegral.integral_mono_on zero_le_one intervalIntegrable_const hint
      (fun x hx => hW hx (right_mem_Icc.mpr zero_le_one) hx.2)
  rw [(adiabatic_connection he hr).1, intervalIntegral.integral_const] at h
  simp only [sub_zero, one_smul] at h
  linarith

/-- The integrand at coupling `L` is `L` times the full-coupling integrand at the scaled
density parameter `L r`. -/
theorem integrand_scaling (he : ContDiffOn ℝ 1 e (Ici 0)) (hr : 0 ≤ r) (hL : 0 ≤ L) :
    integrand e r L = L * integrand e (L * r) 1 := by
  rw [integrand_eq he hr hL, integrand_eq he (mul_nonneg hL hr) zero_le_one,
    one_mul (L * r)]
  ring

/-- Two correlation energies that are continuously differentiable on `[0, ∞)`, and whose
full-coupling integrands `W(1)` agree at every `r > 0`, are equal at every `r > 0`. -/
theorem energy_determined_by_full_coupling {e₁ e₂ : ℝ → ℝ}
    (h₁ : ContDiffOn ℝ 1 e₁ (Ici 0)) (h₂ : ContDiffOn ℝ 1 e₂ (Ici 0))
    (h : ∀ r > 0, integrand e₁ r 1 = integrand e₂ r 1) : ∀ r > 0, e₁ r = e₂ r := by
  intro r hr
  rw [← (adiabatic_connection h₁ hr).1, ← (adiabatic_connection h₂ hr).1]
  refine intervalIntegral.integral_congr (fun L hL => ?_)
  rw [uIcc_of_le zero_le_one] at hL
  rw [integrand_scaling h₁ hr.le hL.1, integrand_scaling h₂ hr.le hL.1]
  -- at zero coupling both sides vanish; otherwise the hypothesis applies at `L r`
  rcases hL.1.eq_or_lt with h0 | h0
  · rw [← h0, zero_mul, zero_mul]
  · rw [h (L * r) (mul_pos h0 hr)]

end

end AdiabaticConnectionSemilocal
```

```lean
#print axioms AdiabaticConnectionSemilocal.weak_coupling_slope
#print axioms AdiabaticConnectionSemilocal.kinetic_nonneg_of_antitone
#print axioms AdiabaticConnectionSemilocal.energy_determined_by_full_coupling
```

```
'AdiabaticConnectionSemilocal.weak_coupling_slope' depends on axioms: [propext, Classical.choice, Quot.sound]
'AdiabaticConnectionSemilocal.kinetic_nonneg_of_antitone' depends on axioms: [propext, Classical.choice, Quot.sound]
'AdiabaticConnectionSemilocal.energy_determined_by_full_coupling' depends on axioms: [propext, Classical.choice, Quot.sound]
```

### What the theorems say about the functional

The function `e : ℝ → ℝ` is the correlation energy per electron as a function of r alone. The variables s and ζ don't appear, because they are held fixed throughout; for a functional of several variables, the derivatives here are partial derivatives with respect to r. Lean requires `e` to be defined on all real numbers, but its values at negative arguments play no role.

`coupledEnergy e r L` is L² e(Lr). The scaling law is built into this definition and is not derived from a Hamiltonian. `integrand e r L` is W(L), defined as the derivative of the coupled energy within `Ici 0`, the half-line [0,∞). At L = 0 this is the derivative from the right, and at positive L it is the ordinary derivative.

The hypothesis `ContDiffOn ℝ 1 e (Ici 0)` says that `e` is continuously differentiable on [0,∞), endpoint included. In physical terms, the energy per electron must approach a finite high-density limit with a finite slope. The uniform electron gas fails this condition, since its correlation energy per electron diverges logarithmically as r → 0. A gradient-corrected form can have a finite limit at fixed nonzero s and still fail, for example if it contains a term proportional to √r. The condition is sufficient but not necessary for the two identities. The kinetic one only needs e to be differentiable at the given r > 0, and the coupling integral also holds for e(r) = ln r, because L² ln(Lr) still tends to zero as L → 0. The Lean theorems don't cover such cases.

The main theorem, `adiabatic_connection`, assumes this smoothness and r > 0, and has two conclusions. The first is the coupling integral. The second is a `HasDerivAt` statement: the function x ↦ x e(x) is differentiable at r, and its derivative is −(e(r) − W(1)). Differentiability is thus part of what is proved. Strict positivity of r is needed here because the derivative is two-sided; the more general `integral_to_coupling` also allows r = 0 and any final coupling Λ ≥ 0.

Calling e(r) − W(1) the kinetic part is a physical reading. In density functional theory, W(1) is the potential contribution to the correlation energy, and the remainder is the kinetic energy of the interacting system minus that of the non-interacting system with the same density. The file contains no wavefunctions or operators, so it proves the identity for the difference itself. It also works at one value of r, whereas the total energy of an inhomogeneous system requires weighting by the density and integrating over space.

For electronic structure, the result means that a semilocal correlation energy per electron supplies its own coupling-strength integrand and kinetic part, provided that it is C¹ in r down to zero and s and ζ are held fixed.

### How the Lean proof follows the calculation

`coupledEnergy_hasDeriv` carries out the product and chain rules. Its intermediate facts `h1` and `h2` differentiate L ↦ Lr and `e`, `h3` composes them, and `h4` differentiates L². The composition needs Lr to stay in [0,∞), which holds because both factors are nonnegative. The last line multiplies the two derivatives together. `integrand_eq` then turns this statement into the explicit formula for W, using the fact that derivatives within the half-line are unique.

`reduced_continuousOn` proves that 2e(Lr) + L r e′(Lr) is continuous for L ≥ 0, by composing the continuous functions e and e′ with L ↦ Lr. Multiplying by L gives the continuity of W in `integrand_continuousOn`. The reduced expression is kept as a separate lemma because its value at L = 0 is also the initial slope of W.

`integral_to_coupling` applies the fundamental theorem of calculus. The version used asks for three things: continuity of the coupled energy on [0,Λ], a two-sided derivative at each interior point, and integrability of W. The first follows from differentiability within the half-line. For the second, a positive L has a whole neighbourhood inside [0,∞), so the one-sided derivative is an ordinary one. The third follows from continuity. The final `simp` removes the lower endpoint, where the factor L² is zero.

In `adiabatic_connection`, the first conclusion is the case Λ = 1. For the second, `hd` states that `e` has an ordinary derivative at r > 0, and the product rule differentiates x e(x). After W(1) is replaced by its explicit formula, `ring` confirms that e(r) + r e′(r) equals −(e(r) − W(1)).

The remaining theorems follow the same calculations:

- `weak_coupling_slope` writes the derivative at zero as a limit of difference quotients. Away from L = 0 each quotient equals the reduced expression, whose continuity gives the limit 2e(0).
- `kinetic_nonneg_of_antitone` compares the integral of the constant W(1) with the integral of W, and then replaces the latter by e(r). The monotonicity of W is a hypothesis, not a consequence of smoothness.
- `integrand_scaling` substitutes the explicit formula on both sides and leaves the algebra to `ring`.
- `energy_determined_by_full_coupling` takes two energies, `e₁` and `e₂`, whose full-coupling integrands agree for every r > 0. It writes each energy as a coupling integral and shows that the integrands agree at every L in [0,1]. For L > 0 it applies the hypothesis at Lr, and at L = 0 both sides vanish.
